import Mathlib

/-!
# Dirac phase shifts: free radial equations and first-order splitting in a spherical well

A Dirac particle (mass m, total energy W > mc², wave number k) scatters from a spherical well of depth V₀ and radius R. Partial waves have κ = −(l + 1) for j = l + 1/2 and κ = l for j = l − 1/2.

With z = kr, J0, J1, J2 are the Riccati-Bessel functions z·j_l(z), and Y0, Y1, Y2 are z·y_l(z), for l = 0, 1, 2. The free solutions u0, u1, u2 are z·j_l(z) cos dv − z·y_l(z) sin dv, with constant phase dv.

Further, xv = kR, muv = mcR/ħ, wv = WR/(ħc), and jx0, jx1 are J0, J1 at z = xv. The coefficients of g = V₀R/(ħc) in the phase shifts for κ = −1 and κ = +1 are bm1 and bp1; their closed forms are premises. The variables z, dv, xv, muv are positive.
-/

open Real

namespace DiracPhaseShiftsFreeRadialEquations

/-- At constant phase, the l = 0 free solution obeys du0/dz = u0/z − u1. This is the free radial equation for the upper component with κ = −1. -/
theorem free_upper_radial_equation_kappa_minus_one (z dv J0 Y0 u0 J1 Y1 u1 : ℝ) (hz : 0 < z) (hdv : 0 < dv) (eJ0 : J0 = sin z)
    (eY0 : Y0 = -cos z) (eu0 : u0 = J0 * cos dv - Y0 * sin dv) (eJ1 : J1 = sin z / z - cos z)
    (eY1 : Y1 = (-cos z) / z - sin z) (eu1 : u1 = J1 * cos dv - Y1 * sin dv) :
    deriv (fun z ↦ sin z * cos dv - (-cos z) * sin dv) z = u0 / z - u1 := by
  subst eu1 eY1 eJ1 eu0 eY0 eJ0
  have hder : HasDerivAt (fun z ↦ sin z * cos dv - (-cos z) * sin dv) _ z :=
    ((hasDerivAt_id' _).sin.mul_const (cos dv)).fun_sub ((hasDerivAt_id' _).cos.fun_neg.mul_const (sin dv))
  rw [hder.deriv]
  ring

/-- At constant phase, the l = 1 free solution obeys du1/dz = −u1/z + u0. This is the free radial equation for the lower component with κ = −1. -/
theorem free_lower_radial_equation_kappa_minus_one (z dv J0 Y0 u0 J1 Y1 u1 : ℝ) (hz : 0 < z) (hdv : 0 < dv) (eJ0 : J0 = sin z)
    (eY0 : Y0 = -cos z) (eu0 : u0 = J0 * cos dv - Y0 * sin dv) (eJ1 : J1 = sin z / z - cos z)
    (eY1 : Y1 = (-cos z) / z - sin z) (eu1 : u1 = J1 * cos dv - Y1 * sin dv) :
    deriv (fun z ↦ (sin z / z - cos z) * cos dv - ((-cos z) / z - sin z) * sin dv) z = (-u1) / z + u0 := by
  subst eu1 eY1 eJ1 eu0 eY0 eJ0
  have hder : HasDerivAt (fun z ↦ (sin z / z - cos z) * cos dv - ((-cos z) / z - sin z) * sin dv) _ z :=
    ((((hasDerivAt_id' _).sin.fun_div (hasDerivAt_id' _) (by positivity)).fun_sub (hasDerivAt_id' _).cos).mul_const (cos dv)).fun_sub ((((hasDerivAt_id' _).cos.fun_neg.fun_div (hasDerivAt_id' _) (by positivity)).fun_sub (hasDerivAt_id' _).sin).mul_const (sin dv))
  rw [hder.deriv]
  field_simp
  ring

/-- At constant phase, the l = 1 free solution obeys du1/dz = 2·u1/z − u2. This is the free radial equation for the upper component with κ = −2. -/
theorem free_upper_radial_equation_kappa_minus_two (z dv J1 Y1 u1 J2 Y2 u2 : ℝ) (hz : 0 < z) (hdv : 0 < dv) (eJ1 : J1 = sin z / z - cos z)
    (eY1 : Y1 = (-cos z) / z - sin z) (eu1 : u1 = J1 * cos dv - Y1 * sin dv)
    (eJ2 : J2 = (3 / z ^ 2 - 1) * sin z - 3 * cos z / z)
    (eY2 : Y2 = (1 - 3 / z ^ 2) * cos z - 3 * sin z / z)
    (eu2 : u2 = J2 * cos dv - Y2 * sin dv) :
    deriv (fun z ↦ (sin z / z - cos z) * cos dv - ((-cos z) / z - sin z) * sin dv) z = 2 * u1 / z - u2 := by
  subst eu2 eY2 eJ2 eu1 eY1 eJ1
  have hder : HasDerivAt (fun z ↦ (sin z / z - cos z) * cos dv - ((-cos z) / z - sin z) * sin dv) _ z :=
    ((((hasDerivAt_id' _).sin.fun_div (hasDerivAt_id' _) (by positivity)).fun_sub (hasDerivAt_id' _).cos).mul_const (cos dv)).fun_sub ((((hasDerivAt_id' _).cos.fun_neg.fun_div (hasDerivAt_id' _) (by positivity)).fun_sub (hasDerivAt_id' _).sin).mul_const (sin dv))
  rw [hder.deriv]
  field_simp
  ring

/-- The difference J0² − J2² of squared Riccati-Bessel functions equals three times the z-derivative of J1²/z, where J1 = sin z/z − cos z. -/
theorem riccati_bessel_square_difference_is_derivative (z J0 J2 : ℝ) (hz : 0 < z) (eJ0 : J0 = sin z)
    (eJ2 : J2 = (3 / z ^ 2 - 1) * sin z - 3 * cos z / z) :
    3 * deriv (fun z ↦ (sin z / z - cos z) ^ 2 / z) z = J0 ^ 2 - J2 ^ 2 := by
  subst eJ2 eJ0
  have hder : HasDerivAt (fun z ↦ (sin z / z - cos z) ^ 2 / z) _ z :=
    ((((hasDerivAt_id' _).sin.fun_div (hasDerivAt_id' _) (by positivity)).fun_sub (hasDerivAt_id' _).cos).fun_pow 2).fun_div (hasDerivAt_id' _) (by positivity)
  rw [hder.deriv]
  grind

/-- The closed forms of the first-order phase coefficients of the two j = 1/2 waves, κ = −1 and κ = +1, differ by bm1 − bp1 = 2·muv·jx0·jx1/xv². -/
theorem first_order_phase_splitting_for_j_one_half (xv muv jx0 jx1 wv bm1 bp1 : ℝ) (hxv : 0 < xv) (hmuv : 0 < muv) (ejx0 : jx0 = sin xv)
    (ejx1 : jx1 = sin xv / xv - cos xv) (ewv : wv = √(xv ^ 2 + muv ^ 2))
    (ebm1 : bm1 = wv / xv * (jx0 ^ 2 + jx1 ^ 2 - 2 * jx0 * jx1 / xv) + muv * jx0 * jx1 / xv ^ 2)
    (ebp1 : bp1 = wv / xv * (jx0 ^ 2 + jx1 ^ 2 - 2 * jx0 * jx1 / xv) - muv * jx0 * jx1 / xv ^ 2) :
    bm1 - bp1 = 2 * muv * jx0 * jx1 / xv ^ 2 := by
  subst ebp1 ebm1 ewv ejx1 ejx0
  ring

end DiracPhaseShiftsFreeRadialEquations
